import Mathlib

/-!
# Strain and pair energies in a coherent GaₓIn₁₋ₓP film

A cubic (001) film of GaₓIn₁₋ₓP grows coherently on a thick, rigid substrate. It has equal elastic strains ee along both in-plane axes and no normal stress, so its normal strain is −2·C12·ee/C11, with elastic constants C11 and C12. The gallium fraction on the group-III sublattice is x, and c is its value at lattice match. Vs is the volume per mole of formula units, Ms the biaxial modulus (in-plane stress divided by ee), and hs = d ln a/dx, with a the stress-free lattice parameter; all three are constant. Then ee = −hs·(x − c).

For the unstrained alloy, Ga and In occupy the group-III sites at random. Each site has zz nearest neighbours on this sublattice, and eGG, eII and eGI are the effective energies of Ga–Ga, In–In and Ga–In pairs.
-/

open Real

namespace StrainAndPairEnergiesInA

/-- With the normal strain −2·C12·ee/C11, the elastic energy density of the film is (C11 + C12 − 2·C12²/C11)·ee². -/
theorem strain_energy_density_at_zero_normal_stress (C11 C12 ee : ℝ) (hC11 : 0 < C11) (hC12 : 0 < C12) :
    C11 * (2 * ee ^ 2 + ((-2) * C12 * ee / C11) ^ 2) / 2 + C12 * (ee ^ 2 + 2 * ee * ((-2) * C12 * ee / C11)) = (C11 + C12 - 2 * C12 ^ 2 / C11) * ee ^ 2 := by
  field_simp
  ring

/-- With the normal strain −2·C12·ee/C11, the in-plane stress of the film is (C11 + C12 − 2·C12²/C11)·ee. -/
theorem in_plane_stress_at_zero_normal_stress (C11 C12 ee : ℝ) (hC11 : 0 < C11) (hC12 : 0 < C12) :
    (C11 + C12) * ee + C12 * ((-2) * C12 * ee / C11) = (C11 + C12 - 2 * C12 ^ 2 / C11) * ee := by
  ring

/-- The derivative of the molar strain energy Vs·Ms·hs²·(x − c)² with respect to the gallium fraction x equals −2·Vs·hs times the in-plane stress −Ms·hs·(x − c). -/
theorem deriv_molar_strain_energy_eq_stress_term (x c Vs Ms hs : ℝ) (hx : 0 < x) (hc : 0 < c) (hVs : 0 < Vs) (hMs : 0 < Ms) :
    deriv (fun x ↦ Vs * Ms * hs ^ 2 * (x - c) ^ 2) x = (-2) * Vs * hs * ((-Ms) * hs * (x - c)) := by
  have hder : HasDerivAt (fun x ↦ Vs * Ms * hs ^ 2 * (x - c) ^ 2) _ x :=
    (((hasDerivAt_id' _).sub_const c).fun_pow 2).const_mul (Vs * Ms * hs ^ 2)
  rw [hder.deriv]
  ring

/-- When Ga replaces In on one site whose neighbours are Ga with probability x, the pair energy changes by zz·(eGG − eII)/2 + zz·w·(1 − 2x), where w = eGI − (eGG + eII)/2. -/
theorem pair_energy_change_on_replacing_in_by_ga (x zz eGG eII eGI : ℝ) (hx : 0 < x) (hzz : 0 < zz) (heGG : 0 < eGG) (heII : 0 < eII)
    (heGI : 0 < eGI) :
    zz * (x * eGG + (1 - x) * eGI) - zz * (x * eGI + (1 - x) * eII) = zz * (eGG - eII) / 2 + zz * (eGI - (eGG + eII) / 2) * (1 - 2 * x) := by
  ring

/-- The pair energy per site of the random alloy, minus that of the pure compounds in proportion, is zz·w·x·(1 − x), where w = eGI − (eGG + eII)/2. -/
theorem random_alloy_mixing_energy_per_site (x zz eGG eII eGI : ℝ) (hx : 0 < x) (hzz : 0 < zz) (heGG : 0 < eGG) (heII : 0 < eII)
    (heGI : 0 < eGI) :
    zz / 2 * (x ^ 2 * eGG + 2 * x * (1 - x) * eGI + (1 - x) ^ 2 * eII - x * eGG - (1 - x) * eII) = zz * (eGI - (eGG + eII) / 2) * x * (1 - x) := by
  ring

end StrainAndPairEnergiesInA
